import Mathlib

/-!
# Channel charge and photocurrent in the load transistor of a logarithmic pixel

A photodiode draws a static photocurrent I_ph through a long n-channel transistor with fixed gate voltage, constant mobility μ, width W and length L. Premises: Boltzmann statistics, a linearised gate charge balance, no dark current and zero channel charge at the drain. Drift and diffusion then give I_ph = μ(W/L)(Q_s²/(2nC_ox) + U_T·Q_s), taken as given here. Q_s is the magnitude of the electron charge per area at the source, C_ox the oxide capacitance per area, and n = 1 + C_d/C_ox, with C_d the depletion capacitance per area.

In the theorems, Cn is the product nC_ox, and U is the thermal voltage U_T = kT/q_e. Both w and g stand for the normalised source charge Q_s/(2nC_ox·U_T). The symbol x is the normalised photocurrent I_ph/I_S, where I_S = 2nμC_ox(W/L)U_T².
-/

open Real

namespace ChannelChargeAndPhotocurrentInThe

/-- For positive Cn, U and w, with source charge Q_s = 2·Cn·U·w, the sum of the drift term Q_s²/(2·Cn) and the diffusion term U·Q_s equals 2·Cn·U²·(w² + w). -/
theorem drift_plus_diffusion_in_normalised_charge (Cn U w : ℝ) (hCn : 0 < Cn) (hU : 0 < U) (hw : 0 < w) :
    (2 * Cn * U * w) ^ 2 / (2 * Cn) + U * (2 * Cn * U * w) = 2 * Cn * U ^ 2 * (w ^ 2 + w) := by
  field_simp

/-- For a positive normalised photocurrent x, the normalised source charge g = 2x/(1 + √(1 + 4x)) satisfies the charge–current relation g² + g = x. -/
theorem closed_form_source_charge_solves_current_relation (x g : ℝ) (hx : 0 < x) (eg : g = 2 * x / (1 + √(1 + 4 * x))) :
    g ^ 2 + g = x := by
  subst eg
  grind

end ChannelChargeAndPhotocurrentInThe
